import Mathlib

/-!
# Film modulus and thermal expansion from the curvature of two wafers

A thin, uniform elastic film is bonded to thick wafers A and B; moduli and expansion coefficients are temperature-independent. By Stoney's equation, the slope of film stress against temperature is s = Mx·hx²·b/(6·fx), with substrate biaxial modulus Mx, substrate thickness hx, film thickness fx and curvature slope b = dκ/dT. On each wafer s = M_f·(α − α_f), where α is the substrate's expansion coefficient (aA or aB), and M_f, α_f are the film's biaxial modulus and expansion coefficient. Errors are scaled by t; derivatives at t = 0 give first-order errors.

In stress_slope_relative_error, pB is b > 0, and eA, eB, dA, dB are the relative errors of Mx, hx, fx, b, respectively.

Elsewhere, pB = s_B > 0 and qA = −s_A > 0; eA, eB are the relative errors of s_A, s_B, and dA, dB the absolute errors of aA, aB.
-/

open Real

namespace FilmModulusAndThermalExpansionFrom

/-- To first order, the relative error of the stress slope Mx·hx²·pB/(6·fx) is dB + eA + 2·eB − dA. The relative errors of curvature slope, substrate modulus, substrate thickness and film thickness thus enter with factors 1, 1, 2 and −1. -/
theorem stress_slope_relative_error (Mx hx fx pB eA eB dA dB : ℝ) (hMx : 0 < Mx) (hhx : 0 < hx) (hfx : 0 < fx) (hpB : 0 < pB)
    (hne : 6 * fx * (1 + 0 * dA) ≠ 0) :
    deriv (fun t ↦ Mx * (1 + t * eA) * (hx * (1 + t * eB)) ^ 2 / (6 * fx * (1 + t * dA)) * pB * (1 + t * dB)) 0 / (Mx * hx ^ 2 * pB / (6 * fx)) = dB + eA + 2 * eB - dA := by
  have hder : HasDerivAt (fun t ↦ Mx * (1 + t * eA) * (hx * (1 + t * eB)) ^ 2 / (6 * fx * (1 + t * dA)) * pB * (1 + t * dB)) _ 0 :=
    (((((((hasDerivAt_id' _).mul_const eA).const_add 1).const_mul Mx).fun_mul (((((hasDerivAt_id' _).mul_const eB).const_add 1).const_mul hx).fun_pow 2)).fun_div ((((hasDerivAt_id' _).mul_const dA).const_add 1).const_mul (6 * fx)) (by positivity)).mul_const pB).fun_mul (((hasDerivAt_id' _).mul_const dB).const_add 1)
  rw [hder.deriv]
  field_simp
  ring

/-- To first order, the relative error of the inferred film modulus M_f = (s_B − s_A)/(aB − aA) is (1 − w)·eA + w·eB − (dB − dA)/(aB − aA), where w = s_B/(s_B − s_A) = pB/(pB + qA). -/
theorem film_modulus_relative_error (pB qA aA aB eA eB dA dB : ℝ) (hpB : 0 < pB) (hqA : 0 < qA) (haA : 0 < aA) (haB : 0 < aB)
    (hne : (pB + qA) / (aB - aA) ≠ 0) (hne1 : aB + 0 * dB - aA - 0 * dA ≠ 0)
    (hne2 : aB - aA ≠ 0) :
    deriv (fun t ↦ (pB * (1 + t * eB) + qA * (1 + t * eA)) / (aB + t * dB - aA - t * dA)) 0 / ((pB + qA) / (aB - aA)) = (1 - pB / (pB + qA)) * eA + pB / (pB + qA) * eB - (dB - dA) / (aB - aA) := by
  have hder : HasDerivAt (fun t ↦ (pB * (1 + t * eB) + qA * (1 + t * eA)) / (aB + t * dB - aA - t * dA)) _ 0 :=
    (((((hasDerivAt_id' _).mul_const eB).const_add 1).const_mul pB).fun_add ((((hasDerivAt_id' _).mul_const eA).const_add 1).const_mul qA)).fun_div (((((hasDerivAt_id' _).mul_const dB).const_add aB).sub_const aA).fun_sub ((hasDerivAt_id' _).mul_const dA)) (by positivity)
  rw [hder.deriv]
  field_simp
  ring

end FilmModulusAndThermalExpansionFrom
